import Mathlib

/-!
# Effective permittivity of a random uniaxial polycrystal

A dielectric consists of equiaxed grains of one uniaxial crystal, with optic axes in random directions. The relative permittivity of a grain is a along its optic axis and b across it. The response is linear and static, and there is no free charge. Each grain is treated as a sphere in a homogeneous isotropic medium of relative permittivity k, with the same far field for every grain. Self-consistency requires that the mean displacement be ε₀k times the mean field, which gives the condition (a − k)/(a + 2k) + 2(b − k)/(b + 2k) = 0. The self-consistent k is the positive root of the quadratic 2x² − bx − ab. Am = (a + 2b)/3 is the arithmetic mean and Hm = 3/(1/a + 2/b) the harmonic mean of the three principal permittivities a, b and b.
-/

open Real

namespace EffectivePermittivityOfARandomUniaxial

/-- Over the common denominator (a + 2k)(b + 2k), the left side of the self-consistency condition has the numerator 3ab + 3bk − 6k². -/
theorem self_consistency_numerator_expansion (a b k : ℝ) (ha : 0 < a) (hb : 0 < b) (hk : 0 < k) :
    (a - k) * (b + 2 * k) + 2 * (b - k) * (a + 2 * k) = 3 * a * b + 3 * b * k - 6 * k ^ 2 := by
  ring

/-- At the arithmetic mean of the principal permittivities, the quadratic 2x² − bx − ab takes the value 2(a − b)²/9. -/
theorem quadratic_at_arithmetic_mean (a b Am : ℝ) (ha : 0 < a) (hb : 0 < b) (eAm : Am = (a + 2 * b) / 3) :
    2 * Am ^ 2 - b * Am - a * b = 2 * (a - b) ^ 2 / 9 := by
  subst eAm
  ring

/-- At the harmonic mean of the principal permittivities, the quadratic 2x² − bx − ab takes the value −4ab(a − b)²/(2a + b)². -/
theorem quadratic_at_harmonic_mean (a b Hm : ℝ) (ha : 0 < a) (hb : 0 < b) (eHm : Hm = 3 / (1 / a + 2 / b)) :
    2 * Hm ^ 2 - b * Hm - a * b = (-4) * a * b * (a - b) ^ 2 / (2 * a + b) ^ 2 := by
  subst eHm
  field_simp
  ring

/-- The arithmetic mean of the principal permittivities minus their harmonic mean equals 2(a − b)²/(3(2a + b)). -/
theorem arithmetic_mean_sub_harmonic_mean (a b Am Hm : ℝ) (ha : 0 < a) (hb : 0 < b) (eAm : Am = (a + 2 * b) / 3)
    (eHm : Hm = 3 / (1 / a + 2 / b)) :
    Am - Hm = 2 * (a - b) ^ 2 / (3 * (2 * a + b)) := by
  subst eHm eAm
  field_simp
  ring

end EffectivePermittivityOfARandomUniaxial
